import Mathlib

/-!
# Two first-order lags in the recording of an AlCl₃ clearing signal

When an aluminium film clears, the AlCl₃ product signal drops. It is modelled here as a sharp step at time zero that passes through two independent first-order lags: a well-mixed, pumped gas chamber, then an electronic RC filter. The filter has the time constant a, and b is the gas residence time, chamber volume divided by pumping speed. The time after the step is t, and p is the Laplace variable conjugate to time. The recorded signal is normalised to run from 0 to 1. rem is the part of its change still missing at time t, and dens is its time derivative at t. The Laplace transform of this derivative is 1/((1 + p·a)(1 + p·b)), and the centroid of the derivative is minus the p-derivative of the transform's logarithm at p = 0.
-/

open Real

namespace TwoFirstOrderLagsInThe

/-- Minus the p-derivative at p = 0 of the logarithm of the two-lag transform equals a + b. This is the centroid delay of the recorded step. -/
theorem centroid_delay_eq_sum_of_time_constants (a b : ℝ) (ha : 0 < a) (hb : 0 < b) :
    -deriv (fun p ↦ (-log (1 + p * a)) - log (1 + p * b)) 0 = a + b := by
  have hder : HasDerivAt (fun p ↦ (-log (1 + p * a)) - log (1 + p * b)) _ 0 :=
    ((((hasDerivAt_id' _).mul_const a).const_add 1).log (by positivity)).fun_neg.fun_sub ((((hasDerivAt_id' _).mul_const b).const_add 1).log (by positivity))
  rw [hder.deriv]
  ring

/-- For unequal time constants, the stated two-exponential remainder satisfies the filter equation, driven by the remainder exp(−t/b) of the gas stage. -/
theorem remainder_satisfies_filter_equation (a b t rem : ℝ) (ha : 0 < a) (hb : 0 < b) (ht : 0 < t) (hne : a - b ≠ 0)
    (erem : rem = (a * exp ((-t) / a) - b * exp ((-t) / b)) / (a - b)) :
    a * deriv (fun t ↦ (a * exp ((-t) / a) - b * exp ((-t) / b)) / (a - b)) t + rem = exp ((-t) / b) := by
  subst erem
  have hder : HasDerivAt (fun t ↦ (a * exp ((-t) / a) - b * exp ((-t) / b)) / (a - b)) _ t :=
    ((((hasDerivAt_id' _).fun_neg.div_const a).exp.const_mul a).fun_sub (((hasDerivAt_id' _).fun_neg.div_const b).exp.const_mul b)).div_const (a - b)
  rw [hder.deriv]
  field_simp
  ring

/-- For unequal time constants, minus the time derivative of the two-exponential remainder is the difference exp(−t/a) − exp(−t/b) divided by a − b. -/
theorem neg_deriv_remainder_eq_signal_slope (a b t dens : ℝ) (ha : 0 < a) (hb : 0 < b) (ht : 0 < t) (hne : a - b ≠ 0)
    (edens : dens = (exp ((-t) / a) - exp ((-t) / b)) / (a - b)) :
    -deriv (fun t ↦ (a * exp ((-t) / a) - b * exp ((-t) / b)) / (a - b)) t = dens := by
  subst edens
  have hder : HasDerivAt (fun t ↦ (a * exp ((-t) / a) - b * exp ((-t) / b)) / (a - b)) _ t :=
    ((((hasDerivAt_id' _).fun_neg.div_const a).exp.const_mul a).fun_sub (((hasDerivAt_id' _).fun_neg.div_const b).exp.const_mul b)).div_const (a - b)
  rw [hder.deriv]
  field_simp
  ring

end TwoFirstOrderLagsInThe
